import Mathlib

/-!
# Tunnelling crack in a buried tensile layer: opening and energy release rate

A long crack tunnels steadily through a tensile layer buried in an unbounded matrix that is stress-free before cracking. Layer and matrix are bonded, linear elastic and isotropic, with the same Young's modulus Y and Poisson ratio nu. The crack spans the layer thickness t, and its faces are free of traction. Far behind the front, the field added by the crack is one of plane strain.

The shear modulus is mus = Y/(2(1 + nu)), and the plane-strain modulus is Yp = Y/(1 − nu²). The uniform tensile stress in the layer before cracking is s. In the second theorem this stress comes from an equal biaxial elastic mismatch strain ep in the layer plane, with no normal stress across the layer, so it is written as Y·ep/(1 − nu). The steady energy release rate per unit area of new crack is π·s²·t/(4·Yp).
-/

open Real

namespace TunnellingCrackInABuriedTensile

/-- Twice the displacement coefficient 2(1 − nu)·s/(2·mus) of one crack face equals 4·s/Yp. This is the factor that multiplies √(a² − x²) in the crack opening, where a is half the layer thickness and x the distance from the mid-plane of the layer. -/
theorem crack_opening_coefficient_eq_plane_strain_form (s Y nu Yp mus : ℝ) (hs : 0 < s) (hY : 0 < Y) (hnu : 0 < nu) (hne : 1 - nu ^ 2 ≠ 0)
    (hne1 : Yp ≠ 0) (eYp : Yp = Y / (1 - nu ^ 2)) (emus : mus = Y / (2 * (1 + nu))) :
    2 * 2 * (1 - nu) * s / (2 * mus) = 4 * s / Yp := by
  subst emus eYp
  field_simp
  ring

/-- With the layer stress Y·ep/(1 − nu) inserted, the expression for the steady energy release rate becomes (π/4)·(1 + nu)/(1 − nu)·Y·ep²·t. -/
theorem steady_release_rate_in_terms_of_mismatch_strain (Y nu t ep Yp : ℝ) (hY : 0 < Y) (hnu : 0 < nu) (ht : 0 < t) (hep : 0 < ep)
    (hne : 1 - nu ^ 2 ≠ 0) (hne1 : 4 * Yp ≠ 0) (hne2 : 1 - nu ≠ 0)
    (eYp : Yp = Y / (1 - nu ^ 2)) :
    π * (Y * ep / (1 - nu)) ^ 2 * t / (4 * Yp) = π / 4 * (1 + nu) / (1 - nu) * Y * ep ^ 2 * t := by
  subst eYp
  field_simp
  ring

end TunnellingCrackInABuriedTensile
